import Mathlib

/-!
# Flare of rough EUV mirrors in a two-site pupil: slopes at zero phase variance

Six rough mirrors for extreme ultraviolet light are modelled as lossless thin phase elements, all mapped onto the same two pupil sites. The image has two pixels. Surface heights are jointly Gaussian with zero mean and independent between mirrors, and all mirrors have the same rms roughness.

The variable w is the variance of the total phase at one pupil site, summed over the mirrors. The number p, taken as positive, is the correlation between the heights at the two sites of one mirror.

For a point object of unit total intensity, the flare weight of a pixel is its ensemble-averaged intensity minus the unscattered part. The unscattered part is exp(−w) in the object's own pixel and zero in the other. The flare weights are then (1 + exp(−w(1 − p)))/2 − exp(−w) in the own pixel and (1 − exp(−w(1 − p)))/2 in the other.
-/

open Real

namespace FlareOfRoughEuvMirrorsIn

/-- The derivative of the flare weight in the object's own pixel with respect to the phase variance w, taken at w = 0, is (1 + p)/2. -/
theorem deriv_own_pixel_flare_at_zero_variance (p : ℝ) (hp : 0 < p) :
    deriv (fun w ↦ (1 + exp ((-w) * (1 - p))) / 2 - exp (-w)) 0 = (1 + p) / 2 := by
  have hder : HasDerivAt (fun w ↦ (1 + exp ((-w) * (1 - p))) / 2 - exp (-w)) _ 0 :=
    ((((hasDerivAt_id' _).fun_neg.mul_const (1 - p)).exp.const_add 1).div_const 2).fun_sub (hasDerivAt_id' _).fun_neg.exp
  rw [hder.deriv]
  simp
  ring

/-- The derivative of the flare weight in the other pixel with respect to the phase variance w, taken at w = 0, is (1 − p)/2. -/
theorem deriv_other_pixel_flare_at_zero_variance (p : ℝ) (hp : 0 < p) :
    deriv (fun w ↦ (1 - exp ((-w) * (1 - p))) / 2) 0 = (1 - p) / 2 := by
  have hder : HasDerivAt (fun w ↦ (1 - exp ((-w) * (1 - p))) / 2) _ 0 :=
    (((hasDerivAt_id' _).fun_neg.mul_const (1 - p)).exp.const_sub 1).div_const 2
  rw [hder.deriv]
  norm_num

end FlareOfRoughEuvMirrorsIn
